import Mathlib

/-!
# Orbital weight and mass factor of a strained light hole

A cubic semiconductor's valence bands are modelled by the orbitals X, Y, Z with spin, under biaxial (001) strain without shear. At the zone centre, strain mixes the light-hole and split-off states. Here d > 0 is the unstrained spin-orbit splitting and q = b(ε_zz − ε_xx) the strain energy, with b the uniaxial deformation potential and z the growth axis.

Eup and Elow are the electron energies of the light-hole and split-off levels, measured from the unstrained J = 3/2 edge with the hydrostatic shift removed. Ss = √(d² + 2qd + 9q²) is their separation. ws is the weight of the Z orbital in the light-hole state. For q ≠ 0, fs is the factor in the inverse masses m₀/m_z = γ₁ + 2·fs·γ₂ along z and m₀/m_∥ = γ₁ − fs·γ₂ in the plane, with γ₁ and γ₂ the Luttinger parameters.
-/

open Real

namespace OrbitalWeightAndMassFactorOf

/-- The Z orbital's diagonal energy 2q − d/3, measured from the split-off level and divided by the separation of the two levels, equals the Z weight of the light-hole state. -/
theorem z_weight_from_energy_levels (d q Ss Elow Eup ws : ℝ) (hd : 0 < d) (hne : Ss ≠ 0) (hne1 : Eup - Elow ≠ 0)
    (eSs : Ss = √(d ^ 2 + 2 * q * d + 9 * q ^ 2)) (eElow : Elow = (q - d - Ss) / 2)
    (eEup : Eup = (q - d + Ss) / 2) (ews : ws = (1 + (3 * q + d / 3) / Ss) / 2) :
    (2 * q - d / 3 - Elow) / (Eup - Elow) = ws := by
  subst ews eEup eElow eSs
  grind

/-- The factor fs in the light-hole inverse masses equals three times the Z weight minus one. -/
theorem mass_factor_eq_three_z_weight_sub_one (d q Ss fs ws : ℝ) (hd : 0 < d) (hne : 2 * Ss ≠ 0) (hne1 : Ss ≠ 0)
    (eSs : Ss = √(d ^ 2 + 2 * q * d + 9 * q ^ 2)) (efs : fs = 1 / 2 + (9 * q + d) / (2 * Ss))
    (ews : ws = (1 + (3 * q + d / 3) / Ss) / 2) :
    3 * ws - 1 = fs := by
  subst ews efs eSs
  ring

end OrbitalWeightAndMassFactorOf
